import Mathlib

/-!
# Solubility of silica as a function of pH

Excess solid silica is in equilibrium with an ideal aqueous solution; water has unit activity. Concentrations are in mol/L: hs = [H⁺], bs = [OH⁻], and kw = hs·bs. The dissolved species are Si(OH)₄, at fixed concentration s0, and its anions of charge −1 and −2, at s0·k1/hs and s0·k1·k2/hs², where k1 and k2 are the successive acid dissociation constants. The solubility (total dissolved silicon) is S = s0·Zs, with Zs = 1 + k1/hs + k1·k2/hs², and ns is the mean number of protons lost per dissolved silicon atom.

An extended model adds a species with two silicon atoms, charge −3 and concentration g/hs³, g being its formation constant. Its solubility is Sgen, and ngen is the silicon-weighted mean of the species' charge magnitudes.

Here log is the natural logarithm, and −hs·d/dhs equals (1/ln 10)·d/dpH.
-/

open Real

namespace SolubilityOfSilicaAsAFunction

/-- In the three-species model, −hs·d(ln S)/dhs, which is the slope of log₁₀ S against pH, equals the mean number ns of protons lost per dissolved silicon atom. -/
theorem solubility_slope_eq_mean_protons_lost (hs k1 k2 s0 ns : ℝ) (hhs : 0 < hs) (hk1 : 0 < k1) (hk2 : 0 < k2) (hs0 : 0 < s0)
    (ens : ns = (k1 * hs + 2 * k1 * k2) / (hs ^ 2 + k1 * hs + k1 * k2)) :
    (-hs) * deriv (fun hs ↦ log (s0 * (1 + k1 / hs + k1 * k2 / hs ^ 2))) hs = ns := by
  subst ens
  have hder : HasDerivAt (fun hs ↦ log (s0 * (1 + k1 / hs + k1 * k2 / hs ^ 2))) _ hs :=
    (((((hasDerivAt_const _ k1).fun_div (hasDerivAt_id' _) (by positivity)).const_add 1).fun_add ((hasDerivAt_const _ (k1 * k2)).fun_div ((hasDerivAt_id' _).fun_pow 2) (by positivity))).const_mul s0).log (by positivity)
  rw [hder.deriv]
  field_simp
  ring

/-- The derivative −hs·d(ns)/dhs equals the variance of the number of protons lost (0, 1 or 2), weighted by the fractions of silicon in the three species. -/
theorem slope_derivative_eq_variance_of_protons_lost (hs k1 k2 Zs ns : ℝ) (hhs : 0 < hs) (hk1 : 0 < k1) (hk2 : 0 < k2)
    (eZs : Zs = 1 + k1 / hs + k1 * k2 / hs ^ 2)
    (ens : ns = (k1 * hs + 2 * k1 * k2) / (hs ^ 2 + k1 * hs + k1 * k2)) :
    (-hs) * deriv (fun hs ↦ (k1 * hs + 2 * k1 * k2) / (hs ^ 2 + k1 * hs + k1 * k2)) hs = (ns ^ 2 + (1 - ns) ^ 2 * k1 / hs + (2 - ns) ^ 2 * k1 * k2 / hs ^ 2) / Zs := by
  subst ens eZs
  have hder : HasDerivAt (fun hs ↦ (k1 * hs + 2 * k1 * k2) / (hs ^ 2 + k1 * hs + k1 * k2)) _ hs :=
    (((hasDerivAt_id' _).const_mul k1).add_const (2 * k1 * k2)).fun_div ((((hasDerivAt_id' _).fun_pow 2).fun_add ((hasDerivAt_id' _).const_mul k1)).add_const (k1 * k2)) (by positivity)
  rw [hder.deriv]
  field_simp
  ring

/-- At hs = k1, that is pH = pK₁, the solubility is 2 + k2/k1 times the concentration s0 of the neutral species. -/
theorem solubility_ratio_at_first_corner (k1 k2 : ℝ) (hk1 : 0 < k1) (hk2 : 0 < k2) :
    1 + k1 / k1 + k1 * k2 / k1 ^ 2 = 2 + k2 / k1 := by
  field_simp
  ring

/-- At hs = k2, that is pH = pK₂, the solubility is 2 + k2/k1 times the concentration s0·k1/k2 of the singly charged anion. -/
theorem solubility_ratio_at_second_corner (k1 k2 : ℝ) (hk1 : 0 < k1) (hk2 : 0 < k2) :
    (1 + k1 / k2 + k1 * k2 / k2 ^ 2) * k2 / k1 = 2 + k2 / k1 := by
  field_simp
  ring

/-- With the added species of two silicon atoms and charge −3, the slope −hs·d(ln Sgen)/dhs equals ngen, the mean of the charge magnitudes 0, 1, 2 and 3 weighted by the fraction of silicon in each species. -/
theorem solubility_slope_with_triply_charged_dimer (hs k1 k2 s0 g Zs Sgen ngen : ℝ) (hhs : 0 < hs) (hk1 : 0 < k1) (hk2 : 0 < k2)
    (hs0 : 0 < s0) (hg : 0 < g) (eZs : Zs = 1 + k1 / hs + k1 * k2 / hs ^ 2)
    (eSgen : Sgen = s0 * Zs + 2 * g / hs ^ 3)
    (engen : ngen = (s0 * k1 / hs + 2 * s0 * k1 * k2 / hs ^ 2 + 3 * 2 * g / hs ^ 3) / Sgen) :
    (-hs) * deriv (fun hs ↦ log (s0 * (1 + k1 / hs + k1 * k2 / hs ^ 2) + 2 * g / hs ^ 3)) hs = ngen := by
  subst engen eSgen eZs
  have hder : HasDerivAt (fun hs ↦ log (s0 * (1 + k1 / hs + k1 * k2 / hs ^ 2) + 2 * g / hs ^ 3)) _ hs :=
    ((((((hasDerivAt_const _ k1).fun_div (hasDerivAt_id' _) (by positivity)).const_add 1).fun_add ((hasDerivAt_const _ (k1 * k2)).fun_div ((hasDerivAt_id' _).fun_pow 2) (by positivity))).const_mul s0).fun_add ((hasDerivAt_const _ (2 * g)).fun_div ((hasDerivAt_id' _).fun_pow 3) (by positivity))).log (by positivity)
  rw [hder.deriv]
  field_simp
  ring

/-- In the three-species model with hs = kw/bs, the concentration of negative charge on hydroxide and the silicate anions, kw/hs + ns·S, equals (1 + A)·bs + B·bs², where A = s0·k1/kw and B = 2·s0·k1·k2/kw². -/
theorem anion_charge_quadratic_in_hydroxide (k1 k2 s0 kw bs : ℝ) (hk1 : 0 < k1) (hk2 : 0 < k2) (hs0 : 0 < s0) (hkw : 0 < kw)
    (hbs : 0 < bs) :
    kw / (kw / bs) + (k1 * (kw / bs) + 2 * k1 * k2) / ((kw / bs) ^ 2 + k1 * (kw / bs) + k1 * k2) * s0 * (1 + k1 / (kw / bs) + k1 * k2 / (kw / bs) ^ 2) = (1 + s0 * k1 / kw) * bs + 2 * s0 * k1 * k2 / kw ^ 2 * bs ^ 2 := by
  field_simp
  ring

end SolubilityOfSilicaAsAFunction
